import Mathlib

/-!
# Pump-down of water vapour from a chamber with a Langmuir wall

Water vapour, an ideal gas, is pumped from a chamber at constant temperature. The pump removes a constant volume per unit time, and the only source of vapour is the wall. The wall has identical, independent sites for one molecule each and stays in equilibrium with the vapour.

q is the partial pressure of water, sv the chamber volume, sa the adsorbing wall area, sn the number of sites per unit area, sb the adsorption coefficient divided by the desorption coefficient, sk the Boltzmann constant times the temperature, and ss the volume pumped per unit time. x = sb·q is the dimensionless pressure.

For a wall that is nearly full throughout, with gas storage neglected against wall storage, y is the starting value of x, xe its approximate later value, and s the elapsed time divided by sa·sn·sb·sk/ss.
-/

open Real

namespace PumpDownOfWaterVapourFrom

/-- The derivative of the filled fraction of sites x/(1 + x) with respect to the dimensionless pressure x is 1/(1 + x)². -/
theorem deriv_filled_fraction (x : ℝ) (hx : 0 < x) :
    deriv (fun x ↦ x / (1 + x)) x = 1 / (1 + x) ^ 2 := by
  have hder : HasDerivAt (fun x ↦ x / (1 + x)) _ x :=
    (hasDerivAt_id' _).fun_div ((hasDerivAt_id' _).const_add 1) (by positivity)
  rw [hder.deriv]
  ring

/-- The integrand 1/(x(1 + x)²) of the pump-down time with gas storage neglected is the sum of the three simple fractions 1/x, −1/(1 + x) and −1/(1 + x)². -/
theorem partial_fractions_of_wall_integrand (x : ℝ) (hx : 0 < x) :
    1 / x - 1 / (1 + x) - 1 / (1 + x) ^ 2 = 1 / (x * (1 + x) ^ 2) := by
  field_simp
  ring

/-- The function ln x − ln(1 + x) + 1/(1 + x) has the derivative 1/(x(1 + x)²) with respect to the dimensionless pressure x. -/
theorem antiderivative_of_wall_integrand (x : ℝ) (hx : 0 < x) :
    deriv (fun x ↦ log x - log (1 + x) + 1 / (1 + x)) x = 1 / (x * (1 + x) ^ 2) := by
  have hder : HasDerivAt (fun x ↦ log x - log (1 + x) + 1 / (1 + x)) _ x :=
    (((hasDerivAt_id' _).log (by positivity)).fun_sub (((hasDerivAt_id' _).const_add 1).log (by positivity))).fun_add ((hasDerivAt_const _ 1).fun_div ((hasDerivAt_id' _).const_add 1) (by positivity))
  rw [hder.deriv]
  field_simp
  ring

/-- With gas storage neglected, the pump-down time is the starting value minus the later value of a function of the pressure q. The derivative of this function with respect to q equals that of the number of molecules on the wall, divided by the number of molecules pumped per unit time, ss·q/sk. -/
theorem deriv_time_function_wall_storage (q sa sn sb sk ss : ℝ) (hq : 0 < q) (hsa : 0 < sa) (hsn : 0 < sn) (hsb : 0 < sb)
    (hsk : 0 < sk) (hss : 0 < ss) :
    deriv (fun q ↦ sa * sn * sb * sk / ss * (log (sb * q / (1 + sb * q)) + 1 / (1 + sb * q))) q = sa * deriv (fun q ↦ sn * sb * q / (1 + sb * q)) q * sk / (ss * q) := by
  have hder1 : HasDerivAt (fun q ↦ sa * sn * sb * sk / ss * (log (sb * q / (1 + sb * q)) + 1 / (1 + sb * q))) _ q :=
    (((((hasDerivAt_id' _).const_mul sb).fun_div (((hasDerivAt_id' _).const_mul sb).const_add 1) (by positivity)).log (by positivity)).fun_add ((hasDerivAt_const _ 1).fun_div (((hasDerivAt_id' _).const_mul sb).const_add 1) (by positivity))).const_mul (sa * sn * sb * sk / ss)
  have hder2 : HasDerivAt (fun q ↦ sn * sb * q / (1 + sb * q)) _ q :=
    ((hasDerivAt_id' _).const_mul (sn * sb)).fun_div (((hasDerivAt_id' _).const_mul sb).const_add 1) (by positivity)
  rw [hder1.deriv, hder2.deriv]
  field_simp
  ring

/-- With gas storage included, the function of the pressure q whose starting value minus later value is the pump-down time has an added term (sv/ss) ln q. Its derivative with respect to q equals that of the number of molecules in the vapour and on the wall together, divided by the number of molecules pumped per unit time. -/
theorem deriv_time_function_wall_and_gas_storage (q sa sn sb sk ss sv : ℝ) (hq : 0 < q) (hsa : 0 < sa) (hsn : 0 < sn) (hsb : 0 < sb)
    (hsk : 0 < sk) (hss : 0 < ss) (hsv : 0 < sv) :
    deriv (fun q ↦ sa * sn * sb * sk / ss * (log (sb * q / (1 + sb * q)) + 1 / (1 + sb * q)) + sv / ss * log q) q = (sv / sk + sa * deriv (fun q ↦ sn * sb * q / (1 + sb * q)) q) * sk / (ss * q) := by
  have hder1 : HasDerivAt (fun q ↦ sa * sn * sb * sk / ss * (log (sb * q / (1 + sb * q)) + 1 / (1 + sb * q)) + sv / ss * log q) _ q :=
    ((((((hasDerivAt_id' _).const_mul sb).fun_div (((hasDerivAt_id' _).const_mul sb).const_add 1) (by positivity)).log (by positivity)).fun_add ((hasDerivAt_const _ 1).fun_div (((hasDerivAt_id' _).const_mul sb).const_add 1) (by positivity))).const_mul (sa * sn * sb * sk / ss)).fun_add (((hasDerivAt_id' _).log (by positivity)).const_mul (sv / ss))
  have hder2 : HasDerivAt (fun q ↦ sn * sb * q / (1 + sb * q)) _ q :=
    ((hasDerivAt_id' _).const_mul (sn * sb)).fun_div (((hasDerivAt_id' _).const_mul sb).const_add 1) (by positivity)
  rw [hder1.deriv, hder2.deriv]
  field_simp
  ring

/-- For a nearly full wall with gas storage neglected, the approximate dimensionless pressure xe = y/√(1 + 2y²s) satisfies the relation 1/(2xe²) − 1/(2y²) = s. -/
theorem nearly_full_wall_solution_satisfies_time_relation (s y xe : ℝ) (hs : 0 < s) (hy : 0 < y) (exe : xe = y / √(1 + 2 * y ^ 2 * s)) :
    1 / (2 * xe ^ 2) - 1 / (2 * y ^ 2) = s := by
  subst exe
  field_simp
  rw [Real.sq_sqrt (by positivity)]
  ring

end PumpDownOfWaterVapourFrom
